import Mathlib

/-!
# Electron decay in the afterglow of an electronegative discharge

After a discharge is switched off, a uniform, quasi-neutral plasma contains electrons (density nn) and singly charged positive and negative ions (densities pp and qq). There is no ionisation, detachment or electron-ion recombination. Each electron attaches to the gas at the constant rate nu. Per unit volume, ions neutralise each other at the rate kk·pp·qq, and positive ions reach the walls at the constant rate g. While electrons remain, sheaths confine the negative ions. The time since switch-off is t, and n0 is the initial electron density.

The last theorem instead concerns a collisionless sheath that lets negative ions leak out, with Maxwellian electrons and Maxwellian negative ions no hotter than the electrons. The electron wall loss is then at least g·nn/(nn + nc), where nc is the initial positive-ion density times √(electron mass/negative-ion mass).
-/

open Real

namespace ElectronDecayInTheAfterglowOf

/-- The rate of change of the positive-ion density, −kk·pp·qq − g, minus that of the confined negative ions, nu·nn − kk·pp·qq, equals −nu·nn − g. The neutralisation terms cancel. -/
theorem difference_of_ion_balances_gives_electron_balance (nu g nn kk pp qq : ℝ) (hnu : 0 < nu) (hg : 0 < g) (hnn : 0 < nn) (hkk : 0 < kk)
    (hpp : 0 < pp) (hqq : 0 < qq) :
    (-kk) * pp * qq - g - (nu * nn - kk * pp * qq) = (-nu) * nn - g := by
  ring

/-- For t > 0, the function n(t) = (n0 + g/nu)·exp(−nu·t) − g/nu satisfies the electron balance equation dn/dt = −nu·n − g. -/
theorem shifted_exponential_solves_electron_balance (t nu g n0 : ℝ) (ht : 0 < t) (hnu : 0 < nu) (hg : 0 < g) (hn0 : 0 < n0) :
    deriv (fun t ↦ (n0 + g / nu) * exp ((-nu) * t) - g / nu) t = (-nu) * ((n0 + g / nu) * exp ((-nu) * t) - g / nu) - g := by
  have hder : HasDerivAt (fun t ↦ (n0 + g / nu) * exp ((-nu) * t) - g / nu) _ t :=
    (((hasDerivAt_id' _).const_mul (-nu)).exp.const_mul (n0 + g / nu)).sub_const (g / nu)
  rw [hder.deriv]
  field_simp
  ring

/-- At t = 0, the function (n0 + g/nu)·exp(−nu·t) − g/nu equals the initial electron density n0. -/
theorem shifted_exponential_starts_at_initial_density (nu g n0 : ℝ) (hnu : 0 < nu) (hg : 0 < g) (hn0 : 0 < n0) :
    (n0 + g / nu) * exp ((-nu) * 0) - g / nu = n0 := by
  norm_num

/-- The reciprocal of nu·nn + g·nn/(nn + nc), the lower bound on the electron loss rate with a leaking sheath, splits into the partial fractions nc/(B·nn) + g/(B·(nu·nn + B)), where B = g + nu·nc. -/
theorem reciprocal_of_slower_loss_rate_partial_fractions (nu g nn nc : ℝ) (hnu : 0 < nu) (hg : 0 < g) (hnn : 0 < nn) (hnc : 0 < nc) :
    1 / (nu * nn + g * nn / (nn + nc)) = nc / ((g + nu * nc) * nn) + g / ((g + nu * nc) * (nu * nn + g + nu * nc)) := by
  field_simp
  ring

end ElectronDecayInTheAfterglowOf
